import Mathlib

/-!
# Boundary conditions for a point dipole in a spherical cavity in a dielectric

A polar centre in an oxide is modelled as a point dipole p in the middle of an empty sphere, surrounded by a linear, isotropic dielectric. In the theorems, rc is the cavity radius, ep is the relative permittivity outside the cavity, and pd is p/(4πε₀), with ε₀ the vacuum permittivity. All three are assumed positive. The variable r is the distance from the dipole, and θ is the angle from its axis.

The potential is taken as (pd/r² − F·r)·cos θ inside and (A/r²)·cos θ outside, with reaction field F = 2(ep − 1)/(2·ep + 1)·pd/rc³ and outer coefficient A = 3·pd/(2·ep + 1). The theorems check that these coefficients satisfy the two electrostatic boundary conditions at the cavity wall. The common factor cos θ is omitted, and derivatives are taken with respect to r.
-/

open Real

namespace BoundaryConditionsForAPointDipole

/-- With the given coefficients F and A, the radial parts of the inner and outer potentials are equal at the cavity wall r = rc. -/
theorem potential_continuous_at_cavity_wall (rc ep pd : ℝ) (hrc : 0 < rc) (hep : 0 < ep) (hpd : 0 < pd) :
    pd / rc ^ 2 - 2 * (ep - 1) / (2 * ep + 1) * pd / rc ^ 3 * rc = 3 * pd / (2 * ep + 1) / rc ^ 2 := by
  field_simp
  ring

/-- At r = rc, the r-derivative of the radial part of the inner potential equals ep times that of the outer potential. This is the condition that the normal electric displacement is continuous across the cavity wall. -/
theorem normal_displacement_continuous_at_cavity_wall (rc ep pd : ℝ) (hrc : 0 < rc) (hep : 0 < ep) (hpd : 0 < pd) :
    deriv (fun r ↦ pd / r ^ 2 - 2 * (ep - 1) / (2 * ep + 1) * pd / rc ^ 3 * r) rc = ep * deriv (fun r ↦ 3 * pd / (2 * ep + 1) / r ^ 2) rc := by
  have hder1 : HasDerivAt (fun r ↦ pd / r ^ 2 - 2 * (ep - 1) / (2 * ep + 1) * pd / rc ^ 3 * r) _ rc :=
    ((hasDerivAt_const _ pd).fun_div ((hasDerivAt_id' _).fun_pow 2) (by positivity)).fun_sub ((hasDerivAt_id' _).const_mul (2 * (ep - 1) / (2 * ep + 1) * pd / rc ^ 3))
  have hder2 : HasDerivAt (fun r ↦ 3 * pd / (2 * ep + 1) / r ^ 2) _ rc :=
    (hasDerivAt_const _ (3 * pd / (2 * ep + 1))).fun_div ((hasDerivAt_id' _).fun_pow 2) (by positivity)
  rw [hder1.deriv, hder2.deriv]
  field_simp
  ring

end BoundaryConditionsForAPointDipole
